import Mathlib

/-!
# One-photon exchange in Coulomb and Feynman gauge for a single mode

Two currents exchange one photon mode of frequency w and wave vector of length qz > 0 along z, off the pole (w² ≠ qz²), with ħ = c = 1. The first current has charge density rho1, transverse components a1, a2 and longitudinal component a3; the second has rho2, b1, b2 and b3. All are taken real. The exchange amplitudes, without the factor e², are taken as given. In Coulomb gauge,

MC = rho1·rho2/qz² + (a1·b1 + a2·b2)/(w² − qz²),

whose first term is the Coulomb term. In Feynman gauge the amplitude is

(−rho1·rho2 + a3·b3 + a1·b1 + a2·b2)/(w² − qz²),

whose first two terms are the scalar and longitudinal terms. Current conservation means a3 = w·rho1/qz and b3 = w·rho2/qz. In units of the Coulomb term, the scalar term is −qz²/(w² − qz²) and, for conserved currents, the longitudinal term is w²/(w² − qz²).
-/

open Real

namespace OnePhotonExchangeInCoulombAnd

/-- For w > 0 off the pole, the Feynman-gauge amplitude with the longitudinal components fixed by current conservation equals the Coulomb-gauge amplitude MC. -/
theorem feynman_amplitude_eq_coulomb_for_conserved_currents (w qz a1 a2 b1 b2 rho1 rho2 MC : ℝ) (hw : 0 < w) (hqz : 0 < qz)
    (hne : w ^ 2 - qz ^ 2 ≠ 0)
    (eMC : MC = rho1 * rho2 / qz ^ 2 + (a1 * b1 + a2 * b2) / (w ^ 2 - qz ^ 2)) :
    ((-rho1) * rho2 + w * rho1 / qz * (w * rho2 / qz) + a1 * b1 + a2 * b2) / (w ^ 2 - qz ^ 2) = MC := by
  subst eMC
  field_simp
  ring

/-- At w = qz/2, the Feynman-gauge scalar term in units of the Coulomb term is 4/3. -/
theorem scalar_term_ratio_at_half_wavenumber (qz : ℝ) (hqz : 0 < qz) (hne : (qz / 2) ^ 2 - qz ^ 2 ≠ 0) :
    (-qz ^ 2) / ((qz / 2) ^ 2 - qz ^ 2) = 4 / 3 := by
  field_simp
  ring

/-- At w = qz/2, the Feynman-gauge longitudinal term for conserved currents, in units of the Coulomb term, is −1/3. -/
theorem longitudinal_term_ratio_at_half_wavenumber (qz : ℝ) (hqz : 0 < qz) (hne : (qz / 2) ^ 2 - qz ^ 2 ≠ 0) :
    (qz / 2) ^ 2 / ((qz / 2) ^ 2 - qz ^ 2) = (-1) / 3 := by
  field_simp
  ring

/-- At w = 0, with no current conservation assumed, the Coulomb-gauge amplitude minus the Feynman-gauge amplitude is a3·b3/qz², the product of the longitudinal currents divided by qz². -/
theorem static_coulomb_minus_feynman_amplitude (qz a1 a2 a3 b1 b2 b3 rho1 rho2 : ℝ) (hqz : 0 < qz) (hne : 0 ^ 2 - qz ^ 2 ≠ 0) :
    rho1 * rho2 / qz ^ 2 + (a1 * b1 + a2 * b2) / (0 ^ 2 - qz ^ 2) - ((-rho1) * rho2 + a3 * b3 + a1 * b1 + a2 * b2) / (0 ^ 2 - qz ^ 2) = a3 * b3 / qz ^ 2 := by
  ring

end OnePhotonExchangeInCoulombAnd
